import Mathlib

/-!
# Thermal bias of an accelerometer from displaced anchor centroids

An accelerometer's proof mass Ms hangs on two linear springs with temperature-independent stiffnesses ka, kb, anchored at positions pa, pb. Two sense combs, anchored at ba, bb, hold fractions wa and 1 − wa of the identical cells, each a finger between two ideal parallel plates. Uniform warming displaces an anchor at X by es·X relative to the freely expanded device layer; the mismatch strain es is the temperature rise times the expansion coefficient of the anchoring surface minus that of the device layer. The carrier has static acceleration acc along the sense axis, and us is the displacement of the mass from its freely expanded position. In a cell, dg is the gap for a centred finger, and ys or z is the finger's offset. The linearised open-loop reading is −(ka + kb)/Ms times the weighted mean finger offset.
-/

open Real

namespace ThermalBiasOfAnAccelerometerFrom

/-- The energy of the two springs plus the inertial term Ms·acc·us has zero derivative with respect to us at us = −acc·Ms/(ka + kb) + es·xₘ, where xₘ = (ka·pa + kb·pb)/(ka + kb) is the stiffness-weighted centroid of the spring anchors. -/
theorem potential_stationary_at_mass_displacement (ka kb Ms pa pb acc es : ℝ) (hka : 0 < ka) (hkb : 0 < kb) (hMs : 0 < Ms) :
    deriv (fun us ↦ ka * (us - es * pa) ^ 2 / 2 + kb * (us - es * pb) ^ 2 / 2 + Ms * acc * us) ((-acc) * Ms / (ka + kb) + es * (ka * pa + kb * pb) / (ka + kb)) = 0 := by
  have hder : HasDerivAt (fun us ↦ ka * (us - es * pa) ^ 2 / 2 + kb * (us - es * pb) ^ 2 / 2 + Ms * acc * us) _ ((-acc) * Ms / (ka + kb) + es * (ka * pa + kb * pb) / (ka + kb)) :=
    ((((((hasDerivAt_id' _).sub_const (es * pa)).fun_pow 2).const_mul ka).div_const 2).fun_add (((((hasDerivAt_id' _).sub_const (es * pb)).fun_pow 2).const_mul kb).div_const 2)).fun_add ((hasDerivAt_id' _).const_mul (Ms * acc))
  rw [hder.deriv]
  grind

/-- For a positive finger offset ys different from the gap dg, the difference of inverse gaps 1/(dg − ys) − 1/(dg + ys), which is a cell's differential capacitance divided by ε₀ times the plate area, equals (2/dg²)·(ys + ys³/(dg² − ys²)). -/
theorem inverse_gap_difference_eq_linear_term_plus_remainder (dg ys : ℝ) (hdg : 0 < dg) (hys : 0 < ys) (hne : dg - ys ≠ 0)
    (hne1 : dg ^ 2 - ys ^ 2 ≠ 0) :
    1 / (dg - ys) - 1 / (dg + ys) = 2 / dg ^ 2 * (ys + ys ^ 3 / (dg ^ 2 - ys ^ 2)) := by
  field_simp
  ring

/-- For a centred finger (z = 0), the derivative of the difference of inverse gaps with respect to the offset z is 2/dg². -/
theorem inverse_gap_difference_slope_at_centre (dg : ℝ) (hdg : 0 < dg) (hne : dg - 0 ≠ 0) (hne1 : dg + 0 ≠ 0) :
    deriv (fun z ↦ 1 / (dg - z) - 1 / (dg + z)) 0 = 2 / dg ^ 2 := by
  have hder : HasDerivAt (fun z ↦ 1 / (dg - z) - 1 / (dg + z)) _ 0 :=
    ((hasDerivAt_const _ 1).fun_div ((hasDerivAt_id' _).const_sub dg) (by positivity)).fun_sub ((hasDerivAt_const _ 1).fun_div ((hasDerivAt_id' _).const_add dg) (by positivity))
  rw [hder.deriv]
  ring

/-- With the mass at its equilibrium displacement, the linearised open-loop reading equals acc plus the bias ((ka + kb)/Ms)·es·(xₑ − xₘ). Here xₑ = wa·ba + (1 − wa)·bb is the weighted centroid of the comb anchors and xₘ = (ka·pa + kb·pb)/(ka + kb) that of the spring anchors. -/
theorem open_loop_reading_eq_acceleration_plus_centroid_bias (ka kb Ms pa pb ba bb acc es wa : ℝ) (hka : 0 < ka) (hkb : 0 < kb) (hMs : 0 < Ms)
    (hwa : 0 < wa) :
    (-(ka + kb)) / Ms * (wa * ((-acc) * Ms / (ka + kb) + es * (ka * pa + kb * pb) / (ka + kb) - es * ba) + (1 - wa) * ((-acc) * Ms / (ka + kb) + es * (ka * pa + kb * pb) / (ka + kb) - es * bb)) = acc + (ka + kb) / Ms * es * (wa * ba + (1 - wa) * bb - (ka * pa + kb * pb) / (ka + kb)) := by
  field_simp
  ring

end ThermalBiasOfAnAccelerometerFrom
